import Mathlib

/-!
# Oxide precipitates in silicon: oxygen attachment and the nucleation barrier with strain

Spherical oxide precipitates of radius r nucleate in silicon from dilute dissolved oxygen with diffusivity Dd and far-field concentration Cc. Every atom reaching the surface is captured, so the stationary concentration at distance q from the centre is Cc(1 − r/q).

Each oxygen atom occupies the oxide volume vv, and moving it from solution into stress-free oxide with a flat interface lowers the free energy by m. The interface energy per area sg and the misfit strain energy per oxide volume ww are independent of r. With the net driving force g = m/vv − ww, the free energy is G(r) = 4πr²·sg − (4π/3)r³·g. For g > 0 its maximum, the barrier G_c = 16π·sg³/(3g²), lies at the critical radius r_c = 2·sg/g. With x = r/r_c, G/G_c = 3x² − 2x³; y = x − 1 is the relative deviation from the critical radius.
-/

open Real

namespace OxidePrecipitatesInSiliconOxygenAttachment

/-- For the concentration profile Cc(1 − r/q), the surface area 4πr² times Dd times the radial concentration gradient at q = r, which is the number of oxygen atoms arriving per time, equals 4π·r·Dd·Cc. -/
theorem attachment_rate_of_capturing_sphere (r Dd Cc : ℝ) (hr : 0 < r) (hDd : 0 < Dd) (hCc : 0 < Cc) :
    4 * π * r ^ 2 * Dd * deriv (fun q ↦ Cc * (1 - r / q)) r = 4 * π * r * Dd * Cc := by
  have hder : HasDerivAt (fun q ↦ Cc * (1 - r / q)) _ r :=
    (((hasDerivAt_const _ r).fun_div (hasDerivAt_id' _) (by positivity)).const_sub 1).const_mul Cc
  rw [hder.deriv]
  field_simp
  ring

/-- At x = 1 + y with y > 0, the reduced free energy 3x² − 2x³ equals 1 − 3y² − 2y³. -/
theorem reduced_free_energy_about_critical_radius (y : ℝ) (hy : 0 < y) :
    3 * (1 + y) ^ 2 - 2 * (1 + y) ^ 3 = 1 - 3 * y ^ 2 - 2 * y ^ 3 := by
  ring

/-- For nonzero g = m/vv − ww, minus the derivative of the barrier expression 16π·sg³/(3g²) with respect to m, at fixed sg, vv and ww, equals (4π/3)(2·sg/g)³/vv. For g > 0 this is the number of oxygen atoms in the critical precipitate. -/
theorem neg_barrier_derivative_eq_critical_atom_number (sg m vv ww : ℝ) (hsg : 0 < sg) (hm : 0 < m) (hvv : 0 < vv) (hww : 0 < ww)
    (hne : 3 * (m / vv - ww) ^ 2 ≠ 0) (hne1 : m / vv - ww ≠ 0) :
    -deriv (fun m ↦ 16 * π * sg ^ 3 / (3 * (m / vv - ww) ^ 2)) m = 4 * π / 3 * (2 * sg / (m / vv - ww)) ^ 3 / vv := by
  have hder : HasDerivAt (fun m ↦ 16 * π * sg ^ 3 / (3 * (m / vv - ww) ^ 2)) _ m :=
    (hasDerivAt_const _ (16 * π * sg ^ 3)).fun_div (((((hasDerivAt_id' _).div_const vv).sub_const ww).fun_pow 2).const_mul 3) hne
  rw [hder.deriv]
  grind

end OxidePrecipitatesInSiliconOxygenAttachment
